import Mathlib

/-!
# Error recursion and noise variance of a double-EWMA etch controller

A double-EWMA (exponentially weighted moving average) controller steers the etch depth cint+dl·tt+bb·uold+ep toward target Tg. Here cint is a constant, dl the drift per run, tt the run number, bb the true gain, uold the etch time and ep white noise of variance s². The controller has model gain bz and level and drift estimates aold, Dold, updated with weights La, Lb to anew, Dnew. The depth error is eold; xold = eold−ep, and vold = dl−bb·Dold/bz is the unlearned drift; xnew, vnew are their next-run values.

With p = La·bb/bz and q = Lb·bb/bz, the characteristic polynomial is P(z) = z²−(2−p−q)z+1−p, and eta = 1−z. Vs, Xs, Ws are a stable loop's steady mean squares of eold, xold, vold, divided by s²; their closed forms are premises. The factor mg multiplies the true gain. A single EWMA has no drift estimate.
-/

open Real

namespace ErrorRecursionAndNoiseVarianceOf

/-- Under the control law and the updates, the error without the wafer's own noise changes from one run to the next by the unlearned drift minus (La+Lb)·bb/bz times the measured error. -/
theorem error_without_fresh_noise_recursion (aold Dold Tg cint dl ep tt bb bz La Lb uold xold eold vold Dnew anew xnew : ℝ)
    (hbb : 0 < bb) (hbz : 0 < bz) (hLa : 0 < La) (hLb : 0 < Lb)
    (euold : uold = (Tg - aold - Dold) / bz) (exold : xold = cint + dl * tt + bb * uold - Tg)
    (eeold : eold = xold + ep) (evold : vold = dl - bb * Dold / bz)
    (eDnew : Dnew = Dold + Lb * eold) (eanew : anew = aold + Dold + La * eold)
    (exnew : xnew = cint + dl * (tt + 1) + bb * (Tg - anew - Dnew) / bz - Tg) :
    xnew = xold + vold - (La + Lb) * bb / bz * eold := by
  subst exnew eanew eDnew evold eeold exold euold
  ring

/-- From one run to the next, the unlearned drift changes by −Lb·bb/bz times the measured error. -/
theorem unlearned_drift_recursion (aold Dold Tg cint dl ep tt bb bz Lb uold xold eold Dnew vnew vold : ℝ) (hbb : 0 < bb)
    (hbz : 0 < bz) (hLb : 0 < Lb) (euold : uold = (Tg - aold - Dold) / bz)
    (exold : xold = cint + dl * tt + bb * uold - Tg) (eeold : eold = xold + ep)
    (eDnew : Dnew = Dold + Lb * eold) (evnew : vnew = dl - bb * Dnew / bz)
    (evold : vold = dl - bb * Dold / bz) :
    vnew = vold - Lb * bb / bz * eold := by
  subst evold evnew eDnew eeold exold euold
  ring

/-- The closed forms of the steady mean squares satisfy Ws = q·Xs − p·q·Vs/2. -/
theorem closed_forms_satisfy_unlearned_drift_moment_relation (p q Vs Ws Xs : ℝ) (hp : 0 < p) (hq : 0 < q) (hne : p * (4 - 2 * p - q) ≠ 0)
    (eVs : Vs = 2 * (2 * p + q) / (p * (4 - 2 * p - q)))
    (eWs : Ws = q ^ 2 * Vs / (2 * p + q)) (eXs : Xs = (p / 2 + q / (2 * p + q)) * Vs) :
    Ws = q * Xs - p * q * Vs / 2 := by
  subst eXs eWs eVs
  ring

/-- The closed forms of the steady mean square errors without and with the fresh noise satisfy (2p+q)·Xs = (p² + pq/2 + q)·Vs. -/
theorem closed_forms_satisfy_error_moment_relation (p q Vs Xs : ℝ) (hp : 0 < p) (hq : 0 < q) (hne : p * (4 - 2 * p - q) ≠ 0)
    (eVs : Vs = 2 * (2 * p + q) / (p * (4 - 2 * p - q)))
    (eXs : Xs = (p / 2 + q / (2 * p + q)) * Vs) :
    (2 * p + q) * Xs = (p ^ 2 + p * q / 2 + q) * Vs := by
  subst eXs eVs
  field_simp

/-- The closed forms of the steady mean square errors with and without the fresh noise differ by 1, the noise variance in units of s². -/
theorem closed_form_error_moments_differ_by_noise_variance (p q Vs Xs : ℝ) (hp : 0 < p) (hq : 0 < q) (hne : p * (4 - 2 * p - q) ≠ 0)
    (eVs : Vs = 2 * (2 * p + q) / (p * (4 - 2 * p - q)))
    (eXs : Xs = (p / 2 + q / (2 * p + q)) * Vs) :
    Vs - Xs = 1 := by
  subst eXs eVs
  grind

/-- The single EWMA's noise-to-error transfer function (z−1)/(z−1+p) has derivative 1/p with respect to z at z = 1. -/
theorem single_ewma_transfer_function_deriv_at_one (p : ℝ) (hp : 0 < p) (hne : 1 - 1 + p ≠ 0) :
    deriv (fun z ↦ (z - 1) / (z - 1 + p)) 1 = 1 / p := by
  have hder : HasDerivAt (fun z ↦ (z - 1) / (z - 1 + p)) _ 1 :=
    ((hasDerivAt_id' _).sub_const 1).fun_div (((hasDerivAt_id' _).sub_const 1).add_const p) (by positivity)
  rw [hder.deriv]
  field_simp
  ring

/-- In units of s², the fresh-noise variance 1 and the single EWMA's state variance expression p²/(1−(1−p)²) add up to 2/(2−p). -/
theorem single_ewma_variance_terms_sum (p : ℝ) (hp : 0 < p) (hne : 1 - (1 - p) ^ 2 ≠ 0) (hne1 : 2 - p ≠ 0) :
    1 + p ^ 2 / (1 - (1 - p) ^ 2) = 2 / (2 - p) := by
  field_simp
  ring

/-- At equal p and in units of s², the double EWMA's closed-form variance minus the single EWMA's 2/(2−p) equals 4q/(p(2−p)(4−2p−q)). -/
theorem double_minus_single_ewma_variance (p q Vs : ℝ) (hp : 0 < p) (hq : 0 < q) (hne : p * (4 - 2 * p - q) ≠ 0) (hne1 : 2 - p ≠ 0)
    (hne2 : p * (2 - p) * (4 - 2 * p - q) ≠ 0)
    (eVs : Vs = 2 * (2 * p + q) / (p * (4 - 2 * p - q))) :
    Vs - 2 / (2 - p) = 4 * q / (p * (2 - p) * (4 - 2 * p - q)) := by
  subst eVs
  grind

/-- At z = 1 − eta, the characteristic polynomial equals eta² − (p+q)·eta + q. -/
theorem characteristic_polynomial_at_one_sub_eta (p q eta : ℝ) (hp : 0 < p) (hq : 0 < q) (heta : 0 < eta) :
    (1 - eta) ^ 2 - (2 - p - q) * (1 - eta) + 1 - p = eta ^ 2 - (p + q) * eta + q := by
  ring

/-- At z = 1 − q/p, the characteristic polynomial takes the value q²(1−p)/p². -/
theorem characteristic_polynomial_residual_at_approximate_slow_root (p q : ℝ) (hp : 0 < p) (hq : 0 < q) :
    (1 - q / p) ^ 2 - (2 - p - q) * (1 - q / p) + 1 - p = q ^ 2 * (1 - p) / p ^ 2 := by
  field_simp
  ring

/-- Multiplying both p and q by the gain factor mg turns the double EWMA's variance formula, in units of s², into 2(2p+q)/(p(4−mg(2p+q))), with p and q at their original values. -/
theorem variance_formula_under_gain_scaling (p q mg : ℝ) (hp : 0 < p) (hq : 0 < q) (hmg : 0 < mg)
    (hne : mg * p * (4 - 2 * mg * p - mg * q) ≠ 0) (hne1 : p * (4 - mg * (2 * p + q)) ≠ 0) :
    2 * (2 * mg * p + mg * q) / (mg * p * (4 - 2 * mg * p - mg * q)) = 2 * (2 * p + q) / (p * (4 - mg * (2 * p + q))) := by
  field_simp
  ring

end ErrorRecursionAndNoiseVarianceOf
